import Mathlib

/-!
# Thermal mismatch stress in a solder layer between a die and a flange

A die is soldered to a flange, and a uniform temperature change strains the two differently. Both are linear elastic strips in uniaxial stress, held flat without friction. The elastic solder carries only shear, uniform through its thickness, and the die ends are free.

x is the position measured from the die centre, L half the die length and d the solder thickness. k1 and k2 are Young's modulus times thickness for die and flange, e1 and e2 their free thermal strains, and Ks = 1/k1 + 1/k2. The solder's shear modulus is g, or Gs where it is expressed through b, the inverse decay length; bq is the same inverse length computed from g. taus is the solder shear stress at x, positive when the die is displaced towards +x relative to the flange. Axial forces are per unit width, with tension positive.
-/

open Real

namespace ThermalMismatchStressInASolder

/-- The derivative with respect to position of the given axial force in the die equals the given shear stress in the solder, at any x > 0. -/
theorem deriv_die_force_eq_shear_stress (x L b d k1 k2 e1 e2 Ks Gs taus : ℝ) (hx : 0 < x) (hL : 0 < L) (hb : 0 < b) (hd : 0 < d)
    (hk1 : 0 < k1) (hk2 : 0 < k2) (eKs : Ks = 1 / k1 + 1 / k2) (eGs : Gs = b ^ 2 * d / Ks)
    (etaus : taus = Gs * (e1 - e2) * sinh (b * x) / (d * b * cosh (b * L))) :
    deriv (fun x ↦ (-(e1 - e2)) / (1 / k1 + 1 / k2) * (1 - cosh (b * x) / cosh (b * L))) x = taus := by
  subst etaus eGs eKs
  have hder : HasDerivAt (fun x ↦ (-(e1 - e2)) / (1 / k1 + 1 / k2) * (1 - cosh (b * x) / cosh (b * L))) _ x :=
    ((((hasDerivAt_id' _).const_mul b).cosh.div_const (cosh (b * L))).const_sub 1).const_mul ((-(e1 - e2)) / (1 / k1 + 1 / k2))
  rw [hder.deriv]
  field_simp

/-- The given axial force in the die is zero at the die end x = L. -/
theorem die_force_at_end_eq_zero (L b k1 k2 e1 e2 : ℝ) (hL : 0 < L) (hb : 0 < b) (hk1 : 0 < k1) (hk2 : 0 < k2) :
    (-(e1 - e2)) / (1 / k1 + 1 / k2) * (1 - cosh (b * L) / cosh (b * L)) = 0 := by
  field_simp
  ring

/-- At the die end x = L, the derivative of the given shear stress with respect to position equals the solder's shear modulus times the difference of the free thermal strains e1 − e2, divided by the solder thickness. -/
theorem deriv_shear_stress_at_die_end (L b d k1 k2 e1 e2 Ks Gs : ℝ) (hL : 0 < L) (hb : 0 < b) (hd : 0 < d) (hk1 : 0 < k1)
    (hk2 : 0 < k2) (eKs : Ks = 1 / k1 + 1 / k2) (eGs : Gs = b ^ 2 * d / Ks) :
    deriv (fun x ↦ b ^ 2 * d / (1 / k1 + 1 / k2) * (e1 - e2) * sinh (b * x) / (d * b * cosh (b * L))) L = Gs * (e1 - e2) / d := by
  subst eGs eKs
  have hder : HasDerivAt (fun x ↦ b ^ 2 * d / (1 / k1 + 1 / k2) * (e1 - e2) * sinh (b * x) / (d * b * cosh (b * L))) _ L :=
    (((hasDerivAt_id' _).const_mul b).sinh.const_mul (b ^ 2 * d / (1 / k1 + 1 / k2) * (e1 - e2))).div_const (d * b * cosh (b * L))
  rw [hder.deriv]
  field_simp

/-- The solder's shear modulus divided by the product of solder thickness and inverse decay length equals the inverse decay length divided by the combined compliance Ks of die and flange. -/
theorem shear_modulus_div_thickness_mul_inverse_decay_length (d k1 k2 g Ks bq : ℝ) (hd : 0 < d) (hk1 : 0 < k1) (hk2 : 0 < k2) (hg : 0 < g)
    (eKs : Ks = 1 / k1 + 1 / k2) (ebq : bq = √(g * Ks / d)) :
    g / (d * bq) = bq / Ks := by
  subst ebq eKs
  grind

end ThermalMismatchStressInASolder
